import Mathlib

/-!
# Mean-radius rule for a coaxial capacitor: algebraic steps

A dielectric film fills the space between two coaxial equipotential electrodes. Its inner radius is a and its outer radius is b. The permittivity is uniform, isotropic and field-independent, and the field is that of an infinitely long cylinder. The mean-radius rule replaces the film by a flat one of the same thickness b − a, whose area is that of the cylinder at the mean radius (a + b)/2. The corrected rule multiplies this planar capacitance by 1 − x²/3, where x = (b − a)/(a + b) is the thickness divided by twice the mean radius. The ratio of the corrected capacitance to the coaxial one is a series in even powers of x. In the series, k = 1, 2, 3, … labels the term in x²ᵏ, whose coefficient is 1/(2k + 1) − 1/(3(2k − 1)); in the theorems, k is a positive real number.
-/

open Real

namespace MeanRadiusRuleForACoaxial

/-- The square of the mean radius, multiplied by 1 − x² with x = (b − a)/(a + b), equals the product of the inner and outer radii. -/
theorem mean_radius_sq_mul_one_sub_x_sq_eq_mul_radii (a b : ℝ) (ha : 0 < a) (hb : 0 < b) :
    ((a + b) / 2) ^ 2 * (1 - ((b - a) / (a + b)) ^ 2) = a * b := by
  field_simp
  ring

/-- The coefficient of x²ᵏ in the ratio of the corrected capacitance to the coaxial one equals the single fraction 4(k − 1)/(3(4k² − 1)). -/
theorem corrected_ratio_coefficient_eq_single_fraction (k : ℝ) (hk : 0 < k) (hne : 3 * (2 * k - 1) ≠ 0) (hne1 : 3 * (4 * k ^ 2 - 1) ≠ 0) :
    1 / (2 * k + 1) - 1 / (3 * (2 * k - 1)) = 4 * (k - 1) / (3 * (4 * k ^ 2 - 1)) := by
  grind

/-- The difference between 4/45, the coefficient of x⁴, and the coefficient of x²ᵏ equals a fraction whose numerator is 4(4k − 7)(k − 2) and whose denominator is 45(4k² − 1). -/
theorem fourth_order_coefficient_sub_coefficient_eq_factored (k : ℝ) (hk : 0 < k) (hne : 3 * (4 * k ^ 2 - 1) ≠ 0) (hne1 : 45 * (4 * k ^ 2 - 1) ≠ 0) :
    4 / 45 - 4 * (k - 1) / (3 * (4 * k ^ 2 - 1)) = 4 * (4 * k - 7) * (k - 2) / (45 * (4 * k ^ 2 - 1)) := by
  grind

end MeanRadiusRuleForACoaxial
